import Mathlib

/-!
# Threshold noise from pass cells in a series transistor string

One selected cell and m pass cells, all n-channel transistors with the same gain factor β, conduct in series. At small, fixed string voltage each cell acts as a resistor 1/(β · overdrive), where overdrive is gate voltage minus threshold voltage, with the gate voltage measured from the source line. The thresholds fluctuate slightly and independently, with zero mean and equal variance.

Symbols: a is the overdrive of a cell before its threshold shifts; x and p are the reciprocal overdrives of the selected cell and of each pass cell; k is the square of the ratio of selected to pass overdrive; f is the variance of the relative current fluctuation, to first order, divided by the threshold variance of one cell. In the first theorem d is a threshold increase; in the second it is the size of threshold shifts ±d.
-/

open Real

namespace ThresholdNoiseFromPassCellsIn

/-- The derivative of 1/(a − d), a cell's resistance multiplied by β, with respect to the threshold increase d is 1/a² at d = 0. -/
theorem deriv_inverse_overdrive_at_zero_threshold_shift (a : ℝ) (ha : 0 < a) (hne : a - 0 ≠ 0) :
    deriv (fun d ↦ 1 / (a - d)) 0 = 1 / a ^ 2 := by
  have hder : HasDerivAt (fun d ↦ 1 / (a - d)) _ 0 :=
    (hasDerivAt_const _ 1).fun_div ((hasDerivAt_id' _).const_sub a) (by positivity)
  rw [hder.deriv]
  ring

/-- For one selected cell and one pass cell with threshold shifts ±d, the pass cell's shift being weighted by k, the mean square of the summed shift over the four equally weighted sign combinations is d²(1 + k²). -/
theorem mean_square_of_two_cell_threshold_shifts (k d : ℝ) (hk : 0 < k) (hd : 0 < d) :
    ((d + k * d) ^ 2 + (d - k * d) ^ 2 + ((-d) + k * d) ^ 2 + ((-d) - k * d) ^ 2) / 4 = d ^ 2 * (1 + k ^ 2) := by
  ring

/-- The derivative of the relative current variance per unit threshold variance, (x⁴ + mp⁴)/(x + mp)², with respect to the reciprocal selected overdrive x is 2(x⁴ + 2mpx³ − mp⁴)/(x + mp)³. -/
theorem deriv_relative_current_variance (p x m : ℝ) (hp : 0 < p) (hx : 0 < x) (hm : 0 < m) :
    deriv (fun x ↦ (x ^ 4 + m * p ^ 4) / (x + m * p) ^ 2) x = 2 * (x ^ 4 + 2 * m * p * x ^ 3 - m * p ^ 4) / (x + m * p) ^ 3 := by
  have hder : HasDerivAt (fun x ↦ (x ^ 4 + m * p ^ 4) / (x + m * p) ^ 2) _ x :=
    (((hasDerivAt_id' _).fun_pow 4).add_const (m * p ^ 4)).fun_div (((hasDerivAt_id' _).add_const (m * p)).fun_pow 2) (by positivity)
  rw [hder.deriv]
  field_simp
  ring

/-- Let f be divided by the square of x²/(x + mp), the magnitude of the fractional current response per unit of a small threshold shift of the selected cell. The result is 1 + m(p/x)⁴. -/
theorem relative_current_variance_div_sq_response_magnitude (p x m f : ℝ) (hp : 0 < p) (hx : 0 < x) (hm : 0 < m)
    (ef : f = (x ^ 4 + m * p ^ 4) / (x + m * p) ^ 2) :
    f / (x ^ 2 / (x + m * p)) ^ 2 = 1 + m * (p / x) ^ 4 := by
  subst ef
  field_simp

end ThresholdNoiseFromPassCellsIn
